import Mathlib

/-!
# Electrostatic near field above a solid surface

A solid fills the half-space below the plane z = 0, with vacuum above; fields are electrostatic. In the first two theorems, a point charge q lies at depth d in a solid of real relative permittivity ep, and s is the lateral distance from the charge. In units of q/(4πε₀), the potential is (1/R + (1 − 2/(ep + 1))/R′)/ep in the solid and (2/(ep + 1))/R in vacuum, where R and R′ are the distances from the charge and from its mirror point at height d.

In the last theorem, a small sphere of radius asph is centred at height z above a warm solid of the same complex permittivity ε. Here w is the angular frequency, Th the mean thermal energy of an oscillator without its zero-point part, bet = Im[(ε − 1)/(ε + 2)] and rim = Im[(ε − 1)/(ε + 1)]. The sphere's own emission and the field it reflects back from the surface are left out.
-/

open Real

namespace ElectrostaticNearFieldAboveASolid

/-- At the surface z = 0, the potential in the solid equals the potential in vacuum at every lateral distance s > 0. -/
theorem potential_continuous_at_surface (d s ep : ℝ) (hd : 0 < d) (hs : 0 < s) (hep : 0 < ep) (hne : √(s ^ 2 + (0 + d) ^ 2) ≠ 0)
    (hne1 : √(s ^ 2 + (0 - d) ^ 2) ≠ 0) :
    (1 / √(s ^ 2 + (0 + d) ^ 2) + (1 - 2 / (ep + 1)) / √(s ^ 2 + (0 - d) ^ 2)) / ep = 2 / (ep + 1) / √(s ^ 2 + (0 + d) ^ 2) := by
  field_simp
  ring

/-- At the surface z = 0, ep times the z-derivative of the potential in the solid equals the z-derivative of the potential in vacuum. This is the continuity of the normal displacement, for every lateral distance s > 0. -/
theorem normal_displacement_continuous_at_surface (d s ep : ℝ) (hd : 0 < d) (hs : 0 < s) (hep : 0 < ep) (hne : √(s ^ 2 + (0 + d) ^ 2) ≠ 0)
    (hne1 : √(s ^ 2 + (0 - d) ^ 2) ≠ 0) :
    ep * deriv (fun z ↦ (1 / √(s ^ 2 + (z + d) ^ 2) + (1 - 2 / (ep + 1)) / √(s ^ 2 + (z - d) ^ 2)) / ep) 0 = deriv (fun z ↦ 2 / (ep + 1) / √(s ^ 2 + (z + d) ^ 2)) 0 := by
  have hder1 : HasDerivAt (fun z ↦ (1 / √(s ^ 2 + (z + d) ^ 2) + (1 - 2 / (ep + 1)) / √(s ^ 2 + (z - d) ^ 2)) / ep) _ 0 :=
    (((hasDerivAt_const _ 1).fun_div (((((hasDerivAt_id' _).add_const d).fun_pow 2).const_add (s ^ 2)).sqrt (by positivity)) (by positivity)).fun_add ((hasDerivAt_const _ (1 - 2 / (ep + 1))).fun_div (((((hasDerivAt_id' _).sub_const d).fun_pow 2).const_add (s ^ 2)).sqrt (by positivity)) (by positivity))).div_const ep
  have hder2 : HasDerivAt (fun z ↦ 2 / (ep + 1) / √(s ^ 2 + (z + d) ^ 2)) _ 0 :=
    (hasDerivAt_const _ (2 / (ep + 1))).fun_div (((((hasDerivAt_id' _).add_const d).fun_pow 2).const_add (s ^ 2)).sqrt (by positivity)) (by positivity)
  rw [hder1.deriv, hder2.deriv]
  field_simp
  ring

/-- The product of 2·w, the imaginary part 4π·asph³·bet of the sphere's polarizability and the electric energy density per unit angular frequency, rim·Th/(8π²·w·z³), equals asph³·bet·rim·Th/(π·z³). This is the absorbed power per unit angular frequency. -/
theorem sphere_absorbed_power_per_frequency (w z Th asph bet rim : ℝ) (hw : 0 < w) (hz : 0 < z) (hTh : 0 < Th) (hasph : 0 < asph)
    (hbet : 0 < bet) (hrim : 0 < rim) :
    2 * w * 4 * π * asph ^ 3 * bet * rim * Th / (8 * π ^ 2 * w * z ^ 3) = asph ^ 3 * bet * rim * Th / (π * z ^ 3) := by
  field_simp
  ring

end ElectrostaticNearFieldAboveASolid
